import Mathlib

/-!
# Radial stress in and around a cylindrical via in silicon

An infinitely long cylindrical via of radius c is perfectly bonded to the silicon that fills the rest of space. Both are linear elastic and isotropic with the same Young's modulus Ys, Poisson ratio v, shear modulus Gs and first Lamé constant lam. There is no applied load, and the deformation is plane strain, with no displacement along the axis. Relative to the freely expanded silicon, the via if unconstrained would take up the uniform strain g in all three directions; g > 0 means that it wants to expand. At distance r from the axis, the radial displacement, measured from the freely expanded silicon, is uin inside the via and uout outside. Tensile stress is positive.
-/

open Real

namespace RadialStressInAndAroundA

/-- The ratio (3 lam + 2 Gs) / (lam + 2 Gs) of the elastic constants equals (1 + v) / (1 − v), so it depends on the Poisson ratio alone. -/
theorem lame_ratio_eq_one_add_poisson_div_one_sub_poisson (Ys v Gs lam : ℝ) (hYs : 0 < Ys) (hv : 0 < v) (hne : (1 + v) * (1 - 2 * v) ≠ 0)
    (hne1 : lam + 2 * Gs ≠ 0) (hne2 : 1 - v ≠ 0) (eGs : Gs = Ys / (2 * (1 + v)))
    (elam : lam = Ys * v / ((1 + v) * (1 - 2 * v))) :
    (3 * lam + 2 * Gs) / (lam + 2 * Gs) = (1 + v) / (1 - v) := by
  subst elam eGs
  grind

/-- For the displacement uin, which is proportional to r, Hooke's law with the misfit strain g gives the radial stress −Ys g / (2 (1 − v)) inside the via, the same at every r. -/
theorem radial_stress_inside_via (r g Ys v Gs lam uin : ℝ) (hr : 0 < r) (hg : 0 < g) (hYs : 0 < Ys) (hv : 0 < v)
    (hne : (1 + v) * (1 - 2 * v) ≠ 0) (hne1 : 1 - v ≠ 0) (hne2 : 2 * (1 - v) ≠ 0)
    (eGs : Gs = Ys / (2 * (1 + v))) (elam : lam = Ys * v / ((1 + v) * (1 - 2 * v)))
    (euin : uin = (1 + v) / (1 - v) * g * r / 2) :
    lam * (deriv (fun r ↦ (1 + v) / (1 - v) * g * r / 2) r + uin / r - 3 * g) + 2 * Gs * (deriv (fun r ↦ (1 + v) / (1 - v) * g * r / 2) r - g) = (-Ys) * g / (2 * (1 - v)) := by
  subst euin elam eGs
  have hder : HasDerivAt (fun r ↦ (1 + v) / (1 - v) * g * r / 2) _ r :=
    ((hasDerivAt_id' _).const_mul ((1 + v) / (1 - v) * g)).div_const 2
  rw [hder.deriv]
  grind

/-- For the displacement uout, which is proportional to 1/r, Hooke's law gives the radial stress −Ys g / (2 (1 − v)) · c² / r² in the silicon. -/
theorem radial_stress_outside_via (r c g Ys v Gs lam uout : ℝ) (hr : 0 < r) (hc : 0 < c) (hg : 0 < g) (hYs : 0 < Ys)
    (hv : 0 < v) (hne : (1 + v) * (1 - 2 * v) ≠ 0) (hne1 : 1 - v ≠ 0)
    (hne2 : 2 * (1 - v) ≠ 0) (eGs : Gs = Ys / (2 * (1 + v)))
    (elam : lam = Ys * v / ((1 + v) * (1 - 2 * v)))
    (euout : uout = (1 + v) / (1 - v) * g * c ^ 2 / (2 * r)) :
    lam * (deriv (fun r ↦ (1 + v) / (1 - v) * g * c ^ 2 / (2 * r)) r + uout / r) + 2 * Gs * deriv (fun r ↦ (1 + v) / (1 - v) * g * c ^ 2 / (2 * r)) r = (-Ys) * g / (2 * (1 - v)) * c ^ 2 / r ^ 2 := by
  subst euout elam eGs
  have hder : HasDerivAt (fun r ↦ (1 + v) / (1 - v) * g * c ^ 2 / (2 * r)) _ r :=
    (hasDerivAt_const _ ((1 + v) / (1 - v) * g * c ^ 2)).fun_div ((hasDerivAt_id' _).const_mul 2) (by positivity)
  rw [hder.deriv]
  field_simp
  ring

end RadialStressInAndAroundA
